import Mathlib

/-!
# Branch point of the nearly-free-electron gap in the two-wave model

An electron of mass ms moves in the potential 2·Vs·cos(Gs·z); Gs is a reciprocal lattice vector's length and hb is ħ. Keeping two plane waves, the energies at wavevector Gs/2 + kap are E0s + eta ± √(Vs² + 4·E0s·eta), where E0s = hb²·Gs²/(8·ms) is midgap and eta = hb²·kap²/(2·ms). The model assumes 0 < Vs < E0s. The gap is 2·Vs.

Inside the gap, an angle th between 0 and π parametrises the decay constant qBs·sin(th) and the energy E0s + Vs·cos(th) − dBs·sin²(th). The bands join at a branch point, where the decay constant peaks at qBs = ms·(2·Vs)/(hb²·Gs). It lies dBs = ms·(2·Vs)²/(2·hb²·Gs²) below midgap.

Two crystals with equal Gs have gaps g1 and g2, and branch points del1 and del2 below their respective midgaps. These branch points are assumed to line up at the interface.
-/

open Real

namespace BranchPointOfTheNearlyFree

/-- The expression Vs²/(4·E0s) equals the depth dBs of the branch point below midgap, written through the gap 2·Vs as ms·(2·Vs)²/(2·hb²·Gs²). -/
theorem branch_point_depth_in_terms_of_gap (hb ms Gs Vs E0s dBs : ℝ) (hhb : 0 < hb) (hms : 0 < ms) (hGs : 0 < Gs) (hVs : 0 < Vs)
    (eE0s : E0s = hb ^ 2 * Gs ^ 2 / (8 * ms))
    (edBs : dBs = ms * (2 * Vs) ^ 2 / (2 * hb ^ 2 * Gs ^ 2)) :
    Vs ^ 2 / (4 * E0s) = dBs := by
  subst edBs eE0s
  field_simp
  ring

/-- The depth dBs of the branch point below midgap equals hb²·qBs²/(2·ms), the free-electron kinetic energy at a wavevector of size qBs. -/
theorem branch_point_depth_from_peak_decay_constant (hb ms Gs Vs dBs qBs : ℝ) (hhb : 0 < hb) (hms : 0 < ms) (hGs : 0 < Gs) (hVs : 0 < Vs)
    (edBs : dBs = ms * (2 * Vs) ^ 2 / (2 * hb ^ 2 * Gs ^ 2))
    (eqBs : qBs = ms * (2 * Vs) / (hb ^ 2 * Gs)) :
    hb ^ 2 * qBs ^ 2 / (2 * ms) = dBs := by
  subst eqBs edBs
  field_simp

/-- For real kap, the radicand Vs² + 4·E0s·eta in the two band energies equals (hb²·Gs/(2·ms))²·(kap² + qBs²). -/
theorem band_radicand_in_terms_of_peak_decay_constant (hb ms Gs Vs kap E0s eta qBs : ℝ) (hhb : 0 < hb) (hms : 0 < ms) (hGs : 0 < Gs)
    (hVs : 0 < Vs) (eE0s : E0s = hb ^ 2 * Gs ^ 2 / (8 * ms))
    (eeta : eta = hb ^ 2 * kap ^ 2 / (2 * ms)) (eqBs : qBs = ms * (2 * Vs) / (hb ^ 2 * Gs)) :
    Vs ^ 2 + 4 * E0s * eta = (hb ^ 2 * Gs / (2 * ms)) ^ 2 * (kap ^ 2 + qBs ^ 2) := by
  subst eqBs eeta eE0s
  field_simp
  ring

/-- The energy measured from midgap, Vs·cos(th) − dBs·sin²(th), has the derivative −sin(th)·(Vs + 2·dBs·cos(th)) with respect to th. -/
theorem in_gap_energy_derivative_with_respect_to_angle (hb ms Gs Vs th dBs : ℝ) (hhb : 0 < hb) (hms : 0 < ms) (hGs : 0 < Gs) (hVs : 0 < Vs)
    (edBs : dBs = ms * (2 * Vs) ^ 2 / (2 * hb ^ 2 * Gs ^ 2)) :
    deriv (fun th ↦ Vs * cos th - ms * (2 * Vs) ^ 2 / (2 * hb ^ 2 * Gs ^ 2) * (sin th) ^ 2) th = (-sin th) * (Vs + 2 * dBs * cos th) := by
  subst edBs
  have hder : HasDerivAt (fun th ↦ Vs * cos th - ms * (2 * Vs) ^ 2 / (2 * hb ^ 2 * Gs ^ 2) * (sin th) ^ 2) _ th :=
    ((hasDerivAt_id' _).cos.const_mul Vs).fun_sub (((hasDerivAt_id' _).sin.fun_pow 2).const_mul (ms * (2 * Vs) ^ 2 / (2 * hb ^ 2 * Gs ^ 2)))
  rw [hder.deriv]
  ring

/-- Measured from the common branch point, the conduction edges lie at del1 + g1/2 and del2 + g2/2. The edge of crystal 2 minus that of crystal 1 equals ((g2 − g1)/2)·(1 + ms·(g1 + g2)/(hb²·Gs²)). -/
theorem conduction_band_offset_for_aligned_branch_points (hb ms Gs g1 g2 E0s del1 del2 : ℝ) (hhb : 0 < hb) (hms : 0 < ms) (hGs : 0 < Gs)
    (hg1 : 0 < g1) (hg2 : 0 < g2) (eE0s : E0s = hb ^ 2 * Gs ^ 2 / (8 * ms))
    (edel1 : del1 = (g1 / 2) ^ 2 / (4 * E0s)) (edel2 : del2 = (g2 / 2) ^ 2 / (4 * E0s)) :
    del2 + g2 / 2 - (del1 + g1 / 2) = (g2 - g1) / 2 * (1 + ms * (g1 + g2) / (hb ^ 2 * Gs ^ 2)) := by
  subst edel2 edel1 eE0s
  field_simp
  ring

/-- Measured from the common branch point, the valence edges lie at del1 − g1/2 and del2 − g2/2. The edge of crystal 1 minus that of crystal 2 equals ((g2 − g1)/2)·(1 − ms·(g1 + g2)/(hb²·Gs²)). -/
theorem valence_band_offset_for_aligned_branch_points (hb ms Gs g1 g2 E0s del1 del2 : ℝ) (hhb : 0 < hb) (hms : 0 < ms) (hGs : 0 < Gs)
    (hg1 : 0 < g1) (hg2 : 0 < g2) (eE0s : E0s = hb ^ 2 * Gs ^ 2 / (8 * ms))
    (edel1 : del1 = (g1 / 2) ^ 2 / (4 * E0s)) (edel2 : del2 = (g2 / 2) ^ 2 / (4 * E0s)) :
    del1 - g1 / 2 - (del2 - g2 / 2) = (g2 - g1) / 2 * (1 - ms * (g1 + g2) / (hb ^ 2 * Gs ^ 2)) := by
  subst edel2 edel1 eE0s
  field_simp
  ring

end BranchPointOfTheNearlyFree
